import Mathlib

/-!
# Isotropic and nematic branches of a three-state platelet model

Square platelets of side D, dispersed at temperature T, have normals along three Cartesian axes. For vanishing thickness, the excluded volume is 0 for parallel and B = 2D³ for perpendicular normals. The reduced densities c1, c2, c3 are the three orientations' number densities times B. Truncated at second virial order, the free energy per volume is ψ = Σᵢ cᵢ(ln cᵢ−1) + c1·c2 + c2·c3 + c3·c1. Pressure and ψ are in units of k_BT/B, chemical potential in units of k_BT.

The isotropic phase has total reduced density y, with x = y/3 per orientation, and pressure 3x+3x². On the nematic branch, parametrised by t > 0, the majority orientation has reduced density aa = t·eᵗ/(eᵗ−1), each minority orientation has bb = t/(eᵗ−1), and the total is cN = aa+2·bb. Its chemical potential is ln(aa)+2·bb and its pressure is aa+2·bb+2·aa·bb+bb². Qn abbreviates 1+bb−2·aa·bb.
-/

open Real

namespace IsotropicAndNematicBranchesOfA

/-- At positive densities, the partial derivative of the free energy density ψ with respect to c1 is ln c1 + c2 + c3. -/
theorem free_energy_partial_derivative (c1 c2 c3 : ℝ) (hc1 : 0 < c1) (hc2 : 0 < c2) (hc3 : 0 < c3) :
    deriv (fun c1 ↦ c1 * (log c1 - 1) + c2 * (log c2 - 1) + c3 * (log c3 - 1) + c1 * c2 + c2 * c3 + c3 * c1) c1 = log c1 + c2 + c3 := by
  have hder : HasDerivAt (fun c1 ↦ c1 * (log c1 - 1) + c2 * (log c2 - 1) + c3 * (log c3 - 1) + c1 * c2 + c2 * c3 + c3 * c1) _ c1 :=
    ((((((hasDerivAt_id' _).fun_mul (((hasDerivAt_id' _).log (by positivity)).sub_const 1)).add_const (c2 * (log c2 - 1))).add_const (c3 * (log c3 - 1))).fun_add ((hasDerivAt_id' _).mul_const c2)).add_const (c2 * c3)).fun_add ((hasDerivAt_id' _).const_mul c3)
  rw [hder.deriv]
  field_simp
  ring

/-- On the nematic branch, the order parameter (3·aa/cN − 1)/2 equals t/cN. -/
theorem nematic_order_parameter_eq_t_div_density (t aa bb cN : ℝ) (ht : 0 < t) (hne : exp t - 1 ≠ 0) (hne1 : cN ≠ 0)
    (eaa : aa = t * exp t / (exp t - 1)) (ebb : bb = t / (exp t - 1))
    (ecN : cN = aa + 2 * bb) :
    (3 * aa / cN - 1) / 2 = t / cN := by
  subst ecN ebb eaa
  field_simp
  ring

/-- Along the nematic branch, the derivative of the majority density aa with respect to t is aa(1 − bb)/t. -/
theorem majority_density_derivative (t aa bb : ℝ) (ht : 0 < t) (hne : exp t - 1 ≠ 0) (eaa : aa = t * exp t / (exp t - 1))
    (ebb : bb = t / (exp t - 1)) :
    deriv (fun t ↦ t * exp t / (exp t - 1)) t = aa * (1 - bb) / t := by
  subst ebb eaa
  have hder : HasDerivAt (fun t ↦ t * exp t / (exp t - 1)) _ t :=
    ((hasDerivAt_id' _).fun_mul (hasDerivAt_id' _).exp).fun_div ((hasDerivAt_id' _).exp.sub_const 1) hne
  rw [hder.deriv]
  field_simp
  ring

/-- Along the nematic branch, the derivative of the minority density bb with respect to t is −bb(aa − 1)/t. -/
theorem minority_density_derivative (t aa bb : ℝ) (ht : 0 < t) (hne : exp t - 1 ≠ 0) (eaa : aa = t * exp t / (exp t - 1))
    (ebb : bb = t / (exp t - 1)) :
    deriv (fun t ↦ t / (exp t - 1)) t = (-bb) * (aa - 1) / t := by
  subst ebb eaa
  have hder : HasDerivAt (fun t ↦ t / (exp t - 1)) _ t :=
    (hasDerivAt_id' _).fun_div ((hasDerivAt_id' _).exp.sub_const 1) hne
  rw [hder.deriv]
  field_simp
  ring

/-- The derivative of the reduced nematic chemical potential with respect to t is Qn/t. -/
theorem nematic_chemical_potential_derivative (t aa bb Qn : ℝ) (ht : 0 < t) (hne : exp t - 1 ≠ 0) (eaa : aa = t * exp t / (exp t - 1))
    (ebb : bb = t / (exp t - 1)) (eQn : Qn = 1 + bb - 2 * aa * bb) :
    deriv (fun t ↦ log (t * exp t / (exp t - 1)) + 2 * (t / (exp t - 1))) t = Qn / t := by
  subst eQn ebb eaa
  have hder : HasDerivAt (fun t ↦ log (t * exp t / (exp t - 1)) + 2 * (t / (exp t - 1))) _ t :=
    ((((hasDerivAt_id' _).fun_mul (hasDerivAt_id' _).exp).fun_div ((hasDerivAt_id' _).exp.sub_const 1) hne).log (by positivity)).fun_add (((hasDerivAt_id' _).fun_div ((hasDerivAt_id' _).exp.sub_const 1) hne).const_mul 2)
  rw [hder.deriv]
  field_simp
  ring

/-- The derivative of the reduced nematic osmotic pressure with respect to t is cN·Qn/t. -/
theorem nematic_pressure_derivative (t aa bb Qn cN : ℝ) (ht : 0 < t) (hne : exp t - 1 ≠ 0)
    (eaa : aa = t * exp t / (exp t - 1)) (ebb : bb = t / (exp t - 1))
    (eQn : Qn = 1 + bb - 2 * aa * bb) (ecN : cN = aa + 2 * bb) :
    deriv (fun t ↦ t * exp t / (exp t - 1) + 2 * (t / (exp t - 1)) + 2 * (t * exp t / (exp t - 1)) * (t / (exp t - 1)) + (t / (exp t - 1)) ^ 2) t = cN * Qn / t := by
  subst ecN eQn ebb eaa
  have hder : HasDerivAt (fun t ↦ t * exp t / (exp t - 1) + 2 * (t / (exp t - 1)) + 2 * (t * exp t / (exp t - 1)) * (t / (exp t - 1)) + (t / (exp t - 1)) ^ 2) _ t :=
    (((((hasDerivAt_id' _).fun_mul (hasDerivAt_id' _).exp).fun_div ((hasDerivAt_id' _).exp.sub_const 1) hne).fun_add (((hasDerivAt_id' _).fun_div ((hasDerivAt_id' _).exp.sub_const 1) hne).const_mul 2)).fun_add (((((hasDerivAt_id' _).fun_mul (hasDerivAt_id' _).exp).fun_div ((hasDerivAt_id' _).exp.sub_const 1) hne).const_mul 2).fun_mul ((hasDerivAt_id' _).fun_div ((hasDerivAt_id' _).exp.sub_const 1) hne))).fun_add (((hasDerivAt_id' _).fun_div ((hasDerivAt_id' _).exp.sub_const 1) hne).fun_pow 2)
  rw [hder.deriv]
  grind

/-- The derivative of the total reduced nematic density cN with respect to t is (cN − 3·aa·bb)/t. -/
theorem nematic_total_density_derivative (t aa bb cN : ℝ) (ht : 0 < t) (hne : exp t - 1 ≠ 0) (eaa : aa = t * exp t / (exp t - 1))
    (ebb : bb = t / (exp t - 1)) (ecN : cN = aa + 2 * bb) :
    deriv (fun t ↦ t * exp t / (exp t - 1) + 2 * (t / (exp t - 1))) t = (cN - 3 * aa * bb) / t := by
  subst ecN ebb eaa
  have hder : HasDerivAt (fun t ↦ t * exp t / (exp t - 1) + 2 * (t / (exp t - 1))) _ t :=
    (((hasDerivAt_id' _).fun_mul (hasDerivAt_id' _).exp).fun_div ((hasDerivAt_id' _).exp.sub_const 1) hne).fun_add (((hasDerivAt_id' _).fun_div ((hasDerivAt_id' _).exp.sub_const 1) hne).const_mul 2)
  rw [hder.deriv]
  field_simp
  ring

/-- With x = y/3, the reduced isotropic osmotic pressure 3x + 3x² equals y + y²/3 in terms of the total reduced density y. -/
theorem isotropic_pressure_in_total_density (y : ℝ) (hy : 0 < y) :
    3 * (y / 3) + 3 * (y / 3) ^ 2 = y + y ^ 2 / 3 := by
  ring

end IsotropicAndNematicBranchesOfA
